import Mathlib

/-!
# In-plane stress of a laterally clamped AlGaN barrier in an electric field

A c-plane AlGaN barrier is clamped at equal in-plane strains e1 (extension positive), with a field Ef along +c. Linear piezoelectricity gives the in-plane and axial stresses

σ₁ = cs·e1 + c13·e3 − p31·Ef,
σ₃ = 2·c13·e1 + c33·e3 − p33·Ef.

Here e3 is the thickness strain; cs = c₁₁ + c₁₂, c13 and c33 are elastic constants at constant field; p31 and p33 are the piezoelectric constants e₃₁ and e₃₃. The top surface is free, quantities vary only along c, and electrostatic forces are neglected, so σ₃ = 0 at every depth. The thickness strain ge3 is the zero of σ₃, written as minus σ₃ at e3 = 0 divided by the derivative dσ₃/de3, assumed nonzero. The theorems take Ef and every elastic and piezoelectric constant that they contain, including p31, to be positive.
-/

open Real

namespace InPlaneStressOfALaterally

/-- The thickness strain at which the axial stress vanishes is ge3 = (p33·Ef − 2·c13·e1)/c33. -/
theorem thickness_strain_at_zero_axial_stress (Ef e1 e3 c13 c33 p33 ge3 : ℝ) (hEf : 0 < Ef) (hc13 : 0 < c13) (hc33 : 0 < c33)
    (hp33 : 0 < p33) (hne : deriv (fun e3 ↦ 2 * c13 * e1 + c33 * e3 - p33 * Ef) e3 ≠ 0)
    (ege3 : ge3 = (-(2 * c13 * e1 + c33 * 0 - p33 * Ef)) / deriv (fun e3 ↦ 2 * c13 * e1 + c33 * e3 - p33 * Ef) e3) :
    ge3 = (p33 * Ef - 2 * c13 * e1) / c33 := by
  subst ege3
  have hder : HasDerivAt (fun e3 ↦ 2 * c13 * e1 + c33 * e3 - p33 * Ef) _ e3 :=
    (((hasDerivAt_id' _).const_mul c33).const_add (2 * c13 * e1)).sub_const (p33 * Ef)
  rw [hder.deriv]
  ring

/-- At the thickness strain ge3 where the axial stress vanishes, the in-plane stress equals Y·e1 + ē·Ef, with Y = cs − 2·c13²/c33 and ē = p33·c13/c33 − p31. -/
theorem in_plane_stress_at_zero_axial_stress (Ef e1 e3 cs c13 c33 p31 p33 ge3 : ℝ) (hEf : 0 < Ef) (hcs : 0 < cs) (hc13 : 0 < c13)
    (hc33 : 0 < c33) (hp31 : 0 < p31) (hp33 : 0 < p33)
    (hne : deriv (fun e3 ↦ 2 * c13 * e1 + c33 * e3 - p33 * Ef) e3 ≠ 0)
    (ege3 : ge3 = (-(2 * c13 * e1 + c33 * 0 - p33 * Ef)) / deriv (fun e3 ↦ 2 * c13 * e1 + c33 * e3 - p33 * Ef) e3) :
    cs * e1 + c13 * ge3 - p31 * Ef = (cs - 2 * c13 ^ 2 / c33) * e1 + (p33 * c13 / c33 - p31) * Ef := by
  subst ege3
  have hder : HasDerivAt (fun e3 ↦ 2 * c13 * e1 + c33 * e3 - p33 * Ef) _ e3 :=
    (((hasDerivAt_id' _).const_mul c33).const_add (2 * c13 * e1)).sub_const (p33 * Ef)
  rw [hder.deriv]
  ring

end InPlaneStressOfALaterally
